import Mathlib

/-!
# Denominator identities for the non-Dyson IP-ADC(2) matrix and spectral weights in minimal-basis H₂

Non-Dyson ADC(2) obtains ionization energies from the electron-removal part of the Green's function through second order in the interaction strength λ. It assumes real canonical Hartree–Fock orbitals with energies ε and a gap between occupied (i, j, k, l) and virtual (a, b, d) levels.

Here w is the frequency, epi = εi, epj = εj and epa = εa. The two-hole–one-particle pole is x = εk + εl − εd, and the two-particle–one-hole pole is y = εb + εd − εk. Xa is the ij element of an antisymmetric addition to the second-order occupied amplitudes. For minimal-basis H₂, s = λ, Dl = ε₂ − ε₁ is the orbital gap, and Ks is the exchange integral between the two orbitals.

The identities are stated for real variables with nonzero denominators, and with every variable except s positive, including the orbital energies.
-/

open Real

namespace DenominatorIdentitiesForTheNonDyson

/-- Subtracting the attachment pole term 1/((epi − y)(epj − y)(w − y)) from the occupied-block factor 1/((w − epi)(w − epj)(w − y)) leaves a fraction whose denominator no longer contains w − y. Its numerator is (epi − y) + (epj − y) − (w − y). -/
theorem occupied_block_attachment_pole_subtraction (w epi epj y : ℝ) (hw : 0 < w) (hepi : 0 < epi) (hepj : 0 < epj) (hy : 0 < y)
    (hne : (w - epi) * (w - epj) * (w - y) ≠ 0) (hne1 : (epi - y) * (epj - y) * (w - y) ≠ 0)
    (hne2 : (w - epi) * (w - epj) * (epi - y) * (epj - y) ≠ 0) :
    1 / ((w - epi) * (w - epj) * (w - y)) - 1 / ((epi - y) * (epj - y) * (w - y)) = (epi - y + (epj - y) - (w - y)) / ((w - epi) * (w - epj) * (epi - y) * (epj - y)) := by
  grind

/-- The occupied–virtual factor 1/((w − epi)(w − x)(w − epa)) splits into two terms whose poles in w lie only at the removal poles epi and x, and one term with its pole at the virtual energy epa. -/
theorem mixed_block_partial_fractions (w epi epa x : ℝ) (hw : 0 < w) (hepi : 0 < epi) (hepa : 0 < epa) (hx : 0 < x)
    (hne : (w - epi) * (w - x) * (w - epa) ≠ 0) (hne1 : (x - epa) * (w - epi) * (w - x) ≠ 0)
    (hne2 : (x - epa) * (epi - epa) * (w - epi) ≠ 0)
    (hne3 : (epa - epi) * (epa - x) * (w - epa) ≠ 0) :
    1 / ((w - epi) * (w - x) * (w - epa)) = 1 / ((x - epa) * (w - epi) * (w - x)) - 1 / ((x - epa) * (epi - epa) * (w - epi)) + 1 / ((epa - epi) * (epa - x) * (w - epa)) := by
  grind

/-- The contribution Xa/(w − epi) − Xa/(w − epj) of an antisymmetric amplitude equals Xa(epi − epj) divided by (w − epi)(w − epj). -/
theorem antisymmetric_amplitude_term_over_common_denominator (w epi epj Xa : ℝ) (hw : 0 < w) (hepi : 0 < epi) (hepj : 0 < epj) (hXa : 0 < Xa)
    (hne : w - epi ≠ 0) (hne1 : w - epj ≠ 0) (hne2 : (w - epi) * (w - epj) ≠ 0) :
    Xa / (w - epi) - Xa / (w - epj) = Xa * (epi - epj) / ((w - epi) * (w - epj)) := by
  field_simp
  ring

/-- In the one-hole block, the overlap factor epj/((epi − y)(epj − y)) and the interaction factor −1/(epi − y) add up to y/((epi − y)(epj − y)), which is symmetric in epi and epj. -/
theorem overlap_term_symmetrizes_one_hole_denominators (epi epj y : ℝ) (hepi : 0 < epi) (hepj : 0 < epj) (hy : 0 < y)
    (hne : (epi - y) * (epj - y) ≠ 0) (hne1 : epi - y ≠ 0) :
    epj / ((epi - y) * (epj - y)) - 1 / (epi - y) = y / ((epi - y) * (epj - y)) := by
  grind

/-- The energy factor (y − (epi + epj)/2)/((epi − y)(epj − y)) of the second-order one-hole block in the intermediate-state construction equals minus the average of 1/(epi − y) and 1/(epj − y), its form in the diagrammatic construction. -/
theorem intermediate_state_factor_eq_neg_mean_inverse_denominator (epi epj y : ℝ) (hepi : 0 < epi) (hepj : 0 < epj) (hy : 0 < y)
    (hne : (epi - y) * (epj - y) ≠ 0) (hne1 : epi - y ≠ 0) (hne2 : epj - y ≠ 0) :
    (y - (epi + epj) / 2) / ((epi - y) * (epj - y)) = (-(1 / (epi - y) + 1 / (epj - y))) / 2 := by
  field_simp
  ring

/-- For minimal-basis H₂, the ADC(2) main-line weight (1 − s²Ks²/(8Dl²))² and the satellite weight s²Ks²/(4Dl²) add up to exactly 1 + s⁴Ks⁴/(64Dl⁴), that is, to one through second order in s. -/
theorem h2_weights_sum_to_one_plus_fourth_order_term (s Dl Ks : ℝ) (hDl : 0 < Dl) (hKs : 0 < Ks) :
    (1 - s ^ 2 * Ks ^ 2 / (8 * Dl ^ 2)) ^ 2 + s ^ 2 * Ks ^ 2 / (4 * Dl ^ 2) = 1 + s ^ 4 * Ks ^ 4 / (64 * Dl ^ 4) := by
  ring

end DenominatorIdentitiesForTheNonDyson
